import Mathlib

/-!
# Berendsen thermostat: scaling factor, temperature relaxation and steady offset

A Berendsen thermostat multiplies all velocities by λ once per time step dts, with λ² = 1 + (dts/taus)(T0s/Ts − 1). Here taus is the coupling time, T0s the set point and Ts the temperature just before scaling. The kinetic energy is CKs·Ts, where CKs = nfs·kk/2 is the kinetic heat capacity, nfs the number of degrees of freedom and kk Boltzmann's constant. With bounded energy, a constant mean heating power Ps gives the steady mean temperature T∞ = T0s + Ps·taus/CKs. Assuming small steps, quasi-equilibrium and a constant total heat capacity CVs at fixed volume, sol is the mean temperature at time ts, starting from Tis. In the noise model, Ns atoms each have mass `mass`. In every step, each force component receives an independent zero-mean error of standard deviation sgs, and the average over the atoms is subtracted.
-/

open Real

namespace BerendsenThermostatScalingFactorTemperatureRelaxation

/-- Multiplying the kinetic energy by the Berendsen factor λ² changes it by dts times the thermostat power (CKs·T0s − CKs·Ts)/taus. -/
theorem scaling_delivers_thermostat_energy (Ts T0s dts taus CKs : ℝ) (hTs : 0 < Ts) (hT0s : 0 < T0s) (hdts : 0 < dts)
    (htaus : 0 < taus) (hCKs : 0 < CKs) :
    (1 + dts / taus * (T0s / Ts - 1)) * CKs * Ts - CKs * Ts = dts * (CKs * T0s - CKs * Ts) / taus := by
  field_simp
  ring

/-- The temperature λ²·Ts just after a scaling deviates from the set point by (1 − dts/taus) times the deviation just before it. -/
theorem scaling_multiplies_temperature_deviation (Ts T0s dts taus : ℝ) (hTs : 0 < Ts) (hT0s : 0 < T0s) (hdts : 0 < dts) (htaus : 0 < taus) :
    (1 + dts / taus * (T0s / Ts - 1)) * Ts - T0s = (1 - dts / taus) * (Ts - T0s) := by
  field_simp
  ring

/-- With the small-step velocity scaling rate γ = (T0s/Ts − 1)/(2·taus), the power given by 2γ times the kinetic energy equals the thermostat power (CKs·T0s − CKs·Ts)/taus. -/
theorem small_step_rate_gives_thermostat_power (Ts T0s taus CKs : ℝ) (hTs : 0 < Ts) (hT0s : 0 < T0s) (htaus : 0 < taus) (hCKs : 0 < CKs) :
    2 * (T0s / Ts - 1) / (2 * taus) * CKs * Ts = (CKs * T0s - CKs * Ts) / taus := by
  field_simp

/-- At the temperature T∞ = T0s + Ps·taus/CKs, the squared scaling factor equals 1 − Ps·dts/(CKs·T∞). -/
theorem squared_scaling_factor_at_steady_temperature (T0s dts taus CKs Ps : ℝ) (hT0s : 0 < T0s) (hdts : 0 < dts) (htaus : 0 < taus)
    (hCKs : 0 < CKs) (hPs : 0 < Ps) :
    1 + dts / taus * (T0s / (T0s + Ps * taus / CKs) - 1) = 1 - Ps * dts / (CKs * (T0s + Ps * taus / CKs)) := by
  field_simp
  ring

/-- The curve sol = T∞ + (Tis − T∞)·exp(−ts/τ_eff), with T∞ = T0s + 2·Ps·taus/(nfs·kk) and τ_eff = 2·CVs·taus/(nfs·kk), satisfies the mean energy balance for ts > 0. That is, CVs times its derivative with respect to ts equals the heating power Ps plus the thermostat power (nfs·kk/2)(T0s − sol)/taus. -/
theorem exponential_relaxation_satisfies_energy_balance (T0s Tis taus CVs Ps ts nfs kk sol : ℝ) (hT0s : 0 < T0s) (hTis : 0 < Tis)
    (htaus : 0 < taus) (hCVs : 0 < CVs) (hPs : 0 < Ps) (hts : 0 < ts) (hnfs : 0 < nfs)
    (hkk : 0 < kk)
    (esol : sol = T0s + 2 * Ps * taus / (nfs * kk) + (Tis - T0s - 2 * Ps * taus / (nfs * kk)) * exp ((-ts) * nfs * kk / (2 * CVs * taus))) :
    CVs * deriv (fun ts ↦ T0s + 2 * Ps * taus / (nfs * kk) + (Tis - T0s - 2 * Ps * taus / (nfs * kk)) * exp ((-ts) * nfs * kk / (2 * CVs * taus))) ts = Ps + nfs * kk / 2 * (T0s - sol) / taus := by
  subst esol
  have hder : HasDerivAt (fun ts ↦ T0s + 2 * Ps * taus / (nfs * kk) + (Tis - T0s - 2 * Ps * taus / (nfs * kk)) * exp ((-ts) * nfs * kk / (2 * CVs * taus))) _ ts :=
    (((((hasDerivAt_id' _).fun_neg.mul_const nfs).mul_const kk).div_const (2 * CVs * taus)).exp.const_mul (Tis - T0s - 2 * Ps * taus / (nfs * kk))).const_add (T0s + 2 * Ps * taus / (nfs * kk))
  rw [hder.deriv]
  field_simp
  ring

/-- At time zero, the exponential relaxation curve of the mean temperature takes the value Tis. -/
theorem relaxation_curve_starts_at_initial_temperature (T0s Tis taus CVs Ps nfs kk : ℝ) (hT0s : 0 < T0s) (hTis : 0 < Tis) (htaus : 0 < taus)
    (hCVs : 0 < CVs) (hPs : 0 < Ps) (hnfs : 0 < nfs) (hkk : 0 < kk) :
    T0s + 2 * Ps * taus / (nfs * kk) + (Tis - T0s - 2 * Ps * taus / (nfs * kk)) * exp ((-0) * nfs * kk / (2 * CVs * taus)) = Tis := by
  norm_num

/-- Subtracting the average of Ns force errors from one of them leaves that error with weight 1 − 1/Ns and each of the other Ns − 1 with weight −1/Ns. The squares of these weights add up to 1 − 1/Ns. -/
theorem sum_of_squared_weights_after_mean_subtraction (Ns : ℝ) (hNs : 0 < Ns) :
    (1 - 1 / Ns) ^ 2 + (Ns - 1) / Ns ^ 2 = 1 - 1 / Ns := by
  field_simp
  ring

/-- Inserting the noise heating power Ps = nfs·sgs²·dts/(2·mass) into the steady temperature offset 2·Ps·taus/(nfs·kk) gives sgs²·dts·taus/(mass·kk), in which the number of degrees of freedom has cancelled. -/
theorem noise_offset_independent_of_degrees_of_freedom (dts taus nfs kk mass sgs : ℝ) (hdts : 0 < dts) (htaus : 0 < taus) (hnfs : 0 < nfs)
    (hkk : 0 < kk) (hmass : 0 < mass) (hsgs : 0 < sgs) :
    2 * (nfs * sgs ^ 2 * dts / (2 * mass)) * taus / (nfs * kk) = sgs ^ 2 * dts * taus / (mass * kk) := by
  field_simp

end BerendsenThermostatScalingFactorTemperatureRelaxation
